import Mathlib

/-!
# Oxygen exponents of the thermal donor plateau in silicon

In silicon at fixed temperature, oxygen clusters O₂ to O₅ grow by capturing single interstitial oxygen atoms, whose concentration a stays constant. O₄ is the donor, and O₅ is the end of the chain. Dimers form at the rate f2·a² per volume; f3, f4 and f5 are the rate coefficients of the captures that form O₃, O₄ and O₅. The dissociation coefficients of O₂, O₃ and O₄ are g2, g3 and g4. O₂ and O₃ are taken to be in quasi-equilibrium with single oxygen atoms, with equilibrium constants f2/g2 and f3/g3. Jq is the resulting formation rate of O₄ per volume. The plateau concentration of O₄ is ninf if O₄ is lost only by capturing oxygen, and nstar if it also dissociates. The local exponent of a plateau is its logarithmic derivative with respect to a, d ln n/d ln a.
-/

open Real

namespace OxygenExponentsOfTheThermalDonor

/-- If donors are lost only by capturing oxygen, the local exponent of the plateau concentration ninf with respect to the oxygen concentration is 3. -/
theorem donor_plateau_local_exponent_eq_three (a f2 f3 f4 f5 g2 g3 ninf : ℝ) (ha : 0 < a) (hf2 : 0 < f2) (hf3 : 0 < f3) (hf4 : 0 < f4)
    (hf5 : 0 < f5) (hg2 : 0 < g2) (hg3 : 0 < g3)
    (eninf : ninf = f4 / f5 * (f2 / g2) * (f3 / g3) * a ^ 3) :
    a * deriv (fun a ↦ f4 / f5 * (f2 / g2) * (f3 / g3) * a ^ 3) a / ninf = 3 := by
  subst eninf
  have hder : HasDerivAt (fun a ↦ f4 / f5 * (f2 / g2) * (f3 / g3) * a ^ 3) _ a :=
    ((hasDerivAt_id' _).fun_pow 3).const_mul (f4 / f5 * (f2 / g2) * (f3 / g3))
  rw [hder.deriv]
  field_simp
  ring

/-- If donors also dissociate, the local exponent of the plateau concentration nstar with respect to the oxygen concentration is 3 plus the share of dissociation in the total loss coefficient f5·a + g4. -/
theorem donor_plateau_local_exponent_with_dissociation (a f2 f3 f4 f5 g2 g3 g4 Jq nstar : ℝ) (ha : 0 < a) (hf2 : 0 < f2) (hf3 : 0 < f3)
    (hf4 : 0 < f4) (hf5 : 0 < f5) (hg2 : 0 < g2) (hg3 : 0 < g3) (hg4 : 0 < g4)
    (eJq : Jq = f4 * (f2 / g2) * (f3 / g3) * a ^ 4) (enstar : nstar = Jq / (f5 * a + g4)) :
    a * deriv (fun a ↦ f4 * (f2 / g2) * (f3 / g3) * a ^ 4 / (f5 * a + g4)) a / nstar = 3 + g4 / (f5 * a + g4) := by
  subst enstar eJq
  have hder : HasDerivAt (fun a ↦ f4 * (f2 / g2) * (f3 / g3) * a ^ 4 / (f5 * a + g4)) _ a :=
    (((hasDerivAt_id' _).fun_pow 4).const_mul (f4 * (f2 / g2) * (f3 / g3))).fun_div (((hasDerivAt_id' _).const_mul f5).add_const g4) (by positivity)
  rw [hder.deriv]
  field_simp
  ring

end OxygenExponentsOfTheThermalDonor
